import Mathlib

/-!
# Slow-ion electronic stopping: Bohr units and the cancellation of Pauli blocking

A slow ion loses energy to a drag from the target electrons. The Lindhard–Scharff drag law, taken as a premise, is written with the Bohr radius aB = ħ²/(m e²) and the Bohr velocity vB = e²/ħ. Here ms is the electron mass m, hs is the reduced Planck constant ħ, and es is e² = q²/(4πε₀), with q the elementary charge and ε₀ the vacuum permittivity.

The proportionality of the drag to speed is derived for a gas of independent electrons scattering elastically off an infinitely heavy, spherically symmetric ion. In the ion's rest frame, the transition rate between two electron states of equal speed is the same in both directions. cs is the occupation f of the first state and fr the occupation f′ of the second; 1 − cs and 1 − fr are their Pauli blocking factors.
-/

open Real

namespace SlowIonElectronicStoppingBohrUnits

/-- The electron mass times the square of the Bohr velocity equals the Coulomb energy of two elementary charges one Bohr radius apart: m·vB² = e²/aB. -/
theorem electron_mass_mul_bohr_velocity_sq_eq_coulomb_energy_at_bohr_radius (ms hs es aB vB : ℝ) (hms : 0 < ms) (hhs : 0 < hs) (hes : 0 < es)
    (eaB : aB = hs ^ 2 / (ms * es)) (evB : vB = es / hs) :
    ms * vB ^ 2 = es / aB := by
  subst evB eaB
  field_simp

/-- For two states with positive occupations f and f′, the occupation factor of the net flow with Pauli blocking, f(1 − f′) − f′(1 − f), equals the factor without blocking, f − f′. -/
theorem pauli_blocking_cancels_in_net_flow (cs fr : ℝ) (hcs : 0 < cs) (hfr : 0 < fr) :
    cs * (1 - fr) - fr * (1 - cs) = cs - fr := by
  ring

end SlowIonElectronicStoppingBohrUnits
